import Mathlib

/-!
# The Roothaan iteration for two electrons in a double quantum dot

Two electrons occupy a double dot (Hubbard dimer) with hopping matrix element −t (t > 0) and on-site repulsion U > 0. In restricted Hartree–Fock theory they share one spatial orbital. A Roothaan step builds the Fock matrix from the input occupations n₁, n₂ and puts both electrons into its lower eigenvector.

Here x = (n₁ − n₂)/2 is the input charge imbalance and g = U/(2t). For equal dot levels, s = √(1 + g²x²) is the splitting of the Fock eigenvalues divided by 2t, and fx = −gx/s is the output imbalance. Raising the level of dot 1 by Δ/2 and lowering that of dot 2 by Δ/2 replaces gx by gx + d, where d = Δ/(2t). The theorems take these expressions for the output as given and are stated for positive x, g and d.
-/

open Real

namespace TheRoothaanIterationForTwoElectrons

/-- For equal dot levels, the residual of a Roothaan step, output minus input imbalance, is fx − x = −x(1 + g/s). -/
theorem roothaan_residual_factorization (x g fx s : ℝ) (hx : 0 < x) (hg : 0 < g) (efx : fx = (-g) * x / √(1 + g ^ 2 * x ^ 2))
    (es : s = √(1 + g ^ 2 * x ^ 2)) :
    fx - x = (-x) * (1 + g / s) := by
  subst es efx
  ring

/-- For equal dot levels, the inverse square of the output imbalance is an affine function of the inverse square of the input: 1/fx² = 1 + 1/(g²x²). -/
theorem inverse_square_imbalance_affine_step (x g fx : ℝ) (hx : 0 < x) (hg : 0 < g) (hne : fx ^ 2 ≠ 0)
    (efx : fx = (-g) * x / √(1 + g ^ 2 * x ^ 2)) :
    1 / fx ^ 2 = 1 + 1 / (g ^ 2 * x ^ 2) := by
  subst efx
  field_simp
  rw [Real.sq_sqrt (by positivity)]
  ring

/-- With detuning d, the derivative of the output imbalance −(gx + d)/√(1 + (gx + d)²) with respect to the input imbalance x is −g/[1 + (gx + d)²]^(3/2). -/
theorem detuned_roothaan_map_slope (x g d : ℝ) (hx : 0 < x) (hg : 0 < g) (hd : 0 < d) :
    deriv (fun x ↦ (-(g * x + d)) / √(1 + (g * x + d) ^ 2)) x = (-g) / (√(1 + (g * x + d) ^ 2)) ^ 3 := by
  have hder : HasDerivAt (fun x ↦ (-(g * x + d)) / √(1 + (g * x + d) ^ 2)) _ x :=
    (((hasDerivAt_id' _).const_mul g).add_const d).fun_neg.fun_div ((((((hasDerivAt_id' _).const_mul g).add_const d).fun_pow 2).const_add 1).sqrt (by positivity)) (by positivity)
  rw [hder.deriv]
  field_simp
  rw [Real.sq_sqrt (by positivity)]
  ring

end TheRoothaanIterationForTwoElectrons
